import Mathlib

/-!
# Energy dependence of the electrostatic phase in electron holography

An electron has kinetic energy Es > 0, proportional to the accelerating voltage, and rest energy Er > 0. Its relativistic momentum p satisfies pc = √(Es(Es + 2Er)), with c the speed of light, and its speed v satisfies c/v = (Es + Er)/√(Es(Es + 2Er)). Its Lorentz factor is Γ = 1 + Es/Er.

Take a static electrostatic potential V with |eV| ≪ Es (e is the elementary charge) and straight paths along z, omitting spin and reflection. To first order the potential adds eV/v to the momentum, so the electron gains the phase (e/ħv)∫V dz relative to a field-free reference wave. For a fixed specimen, such as a crystal wedge, this phase and its slope across the specimen are proportional to c/v. Derivatives are taken with respect to Es at fixed Er, and log is the natural logarithm.
-/

open Real

namespace EnergyDependenceOfTheElectrostaticPhase

/-- The derivative of pc = √(Es(Es + 2Er)) with respect to the kinetic energy Es is the total energy Es + Er divided by pc, which is c/v. -/
theorem deriv_momentum_times_c_wrt_kinetic_energy (Es Er : ℝ) (hEs : 0 < Es) (hEr : 0 < Er) :
    deriv (fun Es ↦ √(Es * (Es + 2 * Er))) Es = (Es + Er) / √(Es * (Es + 2 * Er)) := by
  have hder : HasDerivAt (fun Es ↦ √(Es * (Es + 2 * Er))) _ Es :=
    ((hasDerivAt_id' _).fun_mul ((hasDerivAt_id' _).add_const (2 * Er))).sqrt (by positivity)
  rw [hder.deriv]
  ring

/-- The kinetic energy Es times the derivative of log(c/v) with respect to Es equals −1/((1 + Es/Er)(2 + Es/Er)), that is, −1/(Γ(Γ + 1)). -/
theorem log_deriv_inverse_speed_wrt_kinetic_energy (Es Er : ℝ) (hEs : 0 < Es) (hEr : 0 < Er) :
    Es * deriv (fun Es ↦ log ((Es + Er) / √(Es * (Es + 2 * Er)))) Es = (-1) / ((1 + Es / Er) * (2 + Es / Er)) := by
  have hder : HasDerivAt (fun Es ↦ log ((Es + Er) / √(Es * (Es + 2 * Er)))) _ Es :=
    (((hasDerivAt_id' _).add_const Er).fun_div (((hasDerivAt_id' _).fun_mul ((hasDerivAt_id' _).add_const (2 * Er))).sqrt (by positivity)) (by positivity)).log (by positivity)
  rw [hder.deriv]
  field_simp
  rw [Real.sq_sqrt (by positivity)]
  ring

end EnergyDependenceOfTheElectrostaticPhase
